import Mathlib

/-!
# Coherency strain energy and spinodal temperature of a cubic alloy layer

A coherent cubic alloy layer, such as GaAsSb, is modelled as a linearly elastic regular solution obeying Vegard's law, with elastic constants c11, c12, c44. For composition modulations along [001], ep is the in-plane elastic strain. For a plane modulation along the unit vector n=(n1,n2,n3), b=(b1,b2,b3) is the displacement's derivative with respect to distance along n, es the isotropic stress-free strain, and wn the elastic energy density. Further, nb=n·b; sp and sm sum (nᵢbⱼ+nⱼbᵢ)² and (nᵢbⱼ−nⱼbᵢ)², respectively, over i<j; Qs=b·Γb, with Γ the acoustic (Christoffel) matrix. At equimolar composition the coherent spinodal temperature is taken as (w−lam·y²)/(2r). Here w is the interaction parameter, r the gas constant, y the misfit coefficient (the derivative of the logarithm of the lattice constant with respect to composition), and lam the (001) biaxial modulus times the molar volume.
-/

open Real

namespace CoherencyStrainEnergyAndSpinodalTemperature

/-- With both in-plane elastic strains equal to ep, no shear, and normal strain −2·c12·ep/c11 (the value for zero normal stress), the elastic energy density is Y·ep². Here Y = c11 + c12 − 2·c12²/c11 is the (001) biaxial modulus. -/
theorem biaxial_strain_energy_density (c11 c12 ep : ℝ) (hc11 : 0 < c11) (hc12 : 0 < c12) :
    c11 / 2 * (2 * ep ^ 2 + ((-2) * c12 * ep / c11) ^ 2) + c12 * (ep ^ 2 + 2 * ep * ((-2) * c12 * ep / c11)) = (c11 + c12 - 2 * c12 ^ 2 / c11) * ep ^ 2 := by
  field_simp
  ring

/-- For a plane modulation with elastic strain (nᵢbⱼ + nⱼbᵢ)/2 − es·δᵢⱼ, the elastic energy density of the cubic crystal is wn = Qs/2 − B·es·nb + (3/2)·B·es², where B = c11 + 2·c12. -/
theorem plane_modulation_energy_in_powers_of_b (c11 c12 c44 n1 n2 n3 b1 b2 b3 es Qs nb sp wn : ℝ) (hc11 : 0 < c11) (hc12 : 0 < c12)
    (hc44 : 0 < c44)
    (eQs : Qs = (c11 * n1 ^ 2 + c44 * (n2 ^ 2 + n3 ^ 2)) * b1 ^ 2 + (c11 * n2 ^ 2 + c44 * (n1 ^ 2 + n3 ^ 2)) * b2 ^ 2 + (c11 * n3 ^ 2 + c44 * (n1 ^ 2 + n2 ^ 2)) * b3 ^ 2 + 2 * (c12 + c44) * (n1 * n2 * b1 * b2 + n1 * n3 * b1 * b3 + n2 * n3 * b2 * b3))
    (enb : nb = n1 * b1 + n2 * b2 + n3 * b3)
    (esp : sp = (n1 * b2 + n2 * b1) ^ 2 + (n1 * b3 + n3 * b1) ^ 2 + (n2 * b3 + n3 * b2) ^ 2)
    (ewn : wn = c11 / 2 * ((n1 * b1 - es) ^ 2 + (n2 * b2 - es) ^ 2 + (n3 * b3 - es) ^ 2) + c12 * ((n1 * b1 - es) * (n2 * b2 - es) + (n1 * b1 - es) * (n3 * b3 - es) + (n2 * b2 - es) * (n3 * b3 - es)) + c44 / 2 * sp) :
    wn = Qs / 2 - (c11 + 2 * c12) * es * nb + 3 / 2 * (c11 + 2 * c12) * es ^ 2 := by
  subst ewn esp enb eQs
  ring

/-- The quadratic form Qs equals c11·nb² + (c11 − c12)·sm/2 + Δ·sp/2, where Δ = c12 + 2·c44 − c11 is the elastic anisotropy. -/
theorem acoustic_form_as_weighted_sum_of_squares (c11 c12 c44 n1 n2 n3 b1 b2 b3 Qs nb sm sp : ℝ) (hc11 : 0 < c11) (hc12 : 0 < c12)
    (hc44 : 0 < c44)
    (eQs : Qs = (c11 * n1 ^ 2 + c44 * (n2 ^ 2 + n3 ^ 2)) * b1 ^ 2 + (c11 * n2 ^ 2 + c44 * (n1 ^ 2 + n3 ^ 2)) * b2 ^ 2 + (c11 * n3 ^ 2 + c44 * (n1 ^ 2 + n2 ^ 2)) * b3 ^ 2 + 2 * (c12 + c44) * (n1 * n2 * b1 * b2 + n1 * n3 * b1 * b3 + n2 * n3 * b2 * b3))
    (enb : nb = n1 * b1 + n2 * b2 + n3 * b3)
    (esm : sm = (n1 * b2 - n2 * b1) ^ 2 + (n1 * b3 - n3 * b1) ^ 2 + (n2 * b3 - n3 * b2) ^ 2)
    (esp : sp = (n1 * b2 + n2 * b1) ^ 2 + (n1 * b3 + n3 * b1) ^ 2 + (n2 * b3 + n3 * b2) ^ 2) :
    Qs = c11 * nb ^ 2 + (c11 - c12) / 2 * sm + (c12 + 2 * c44 - c11) / 2 * sp := by
  subst esp esm enb eQs
  ring

/-- With B = c11 + 2·c12, the expression (B/2)·(3 − B/c11) for the modulus of a modulation along a cube axis equals the biaxial modulus c11 + c12 − 2·c12²/c11. -/
theorem cube_axis_modulus_eq_biaxial_modulus (c11 c12 : ℝ) (hc11 : 0 < c11) (hc12 : 0 < c12) :
    (c11 + 2 * c12) / 2 * (3 - (c11 + 2 * c12) / c11) = c11 + c12 - 2 * c12 ^ 2 / c11 := by
  field_simp
  ring

/-- At fixed w and lam, the misfit coefficient y times the derivative of the equimolar coherent spinodal temperature with respect to y equals −lam·y²/r, that is, minus the molar coherency energy lam·y² divided by the gas constant. -/
theorem spinodal_temperature_sensitivity_to_misfit (w r lam y : ℝ) (hw : 0 < w) (hr : 0 < r) (hlam : 0 < lam) :
    y * deriv (fun y ↦ (w - lam * y ^ 2) / (2 * r)) y = (-lam) * y ^ 2 / r := by
  have hder : HasDerivAt (fun y ↦ (w - lam * y ^ 2) / (2 * r)) _ y :=
    ((((hasDerivAt_id' _).fun_pow 2).const_mul lam).const_sub w).div_const (2 * r)
  rw [hder.deriv]
  ring

end CoherencyStrainEnergyAndSpinodalTemperature
